import Mathlib

/-!
# Effective diffusivity of rapidly recombining interstitials and vacancies in silicon

Self-interstitials and vacancies in silicon diffuse independently with diffusivities dI, dV and recombine rapidly, without traps or drift. Their concentrations are cI·z and cV/z, where cI, cV are the equilibrium values and z is the interstitial saturation ratio. Their difference diffuses with an effective diffusivity (Dz or Dm), the concentration-weighted mean of dI and dV; a small ripple of wavelength λ decays in time λ²/(4π²Dm).

Write x = z², rr = cI/cV and Bs = rr(dI − dV). Three runs have x = xa, xb, xc; mab and mbc are chord slopes of Dm against x between runs a, b and b, c. Small changes gV, gI, gr of dV, dI, rr change Dm by dDm to first order; Qp is the quadratic in x representing (1 + rr·x)²·dDm. The miscalibration factor ff is the stated over the true value of z or λ.
-/

open Real

namespace EffectiveDiffusivityOfRapidlyRecombiningInterstitials

/-- The mean of the two diffusivities, weighted by the local concentrations cI·z and cV/z, equals (dI·cI·z² + dV·cV)/(cI·z² + cV). -/
theorem weighted_mean_eq_effective_diffusivity (z cI cV dI dV Dz : ℝ) (hz : 0 < z) (hcI : 0 < cI) (hcV : 0 < cV) (hdI : 0 < dI)
    (hdV : 0 < dV) (eDz : Dz = (dI * cI * z ^ 2 + dV * cV) / (cI * z ^ 2 + cV)) :
    (dI * cI * z + dV * cV / z) / (cI * z + cV / z) = Dz := by
  subst eDz
  field_simp

/-- The effective diffusivity can be written so that the equilibrium concentrations enter only through their ratio cI/cV. -/
theorem effective_diffusivity_in_terms_of_concentration_ratio (z cI cV dI dV Dz : ℝ) (hz : 0 < z) (hcI : 0 < cI) (hcV : 0 < cV) (hdI : 0 < dI)
    (hdV : 0 < dV) (eDz : Dz = (dI * cI * z ^ 2 + dV * cV) / (cI * z ^ 2 + cV)) :
    (dV + cI / cV * dI * z ^ 2) / (1 + cI / cV * z ^ 2) = Dz := by
  subst eDz
  field_simp
  ring

/-- The effective diffusivity equals the vacancy diffusivity plus Bs·x/(1 + rr·x). -/
theorem effective_diffusivity_eq_vacancy_diffusivity_plus_correction (dI dV rr x Bs Dm : ℝ) (hdI : 0 < dI) (hdV : 0 < dV) (hrr : 0 < rr) (hx : 0 < x)
    (eBs : Bs = rr * (dI - dV)) (eDm : Dm = (dV + rr * dI * x) / (1 + rr * x)) :
    Dm = dV + Bs * x / (1 + rr * x) := by
  subst eDm eBs
  field_simp
  ring

/-- At x = 0, the vacancy-rich limit, the derivative of the effective diffusivity with respect to x is Bs = rr(dI − dV). -/
theorem slope_in_vacancy_rich_limit (dI dV rr Bs : ℝ) (hdI : 0 < dI) (hdV : 0 < dV) (hrr : 0 < rr) (hne : 1 + rr * 0 ≠ 0)
    (eBs : Bs = rr * (dI - dV)) :
    deriv (fun x ↦ (dV + rr * dI * x) / (1 + rr * x)) 0 = Bs := by
  subst eBs
  have hder : HasDerivAt (fun x ↦ (dV + rr * dI * x) / (1 + rr * x)) _ 0 :=
    (((hasDerivAt_id' _).const_mul (rr * dI)).const_add dV).fun_div (((hasDerivAt_id' _).const_mul rr).const_add 1) (by positivity)
  rw [hder.deriv]
  ring

/-- Between two runs with different values xa and xb, the chord of the effective diffusivity against x has slope Bs/[(1 + rr·xa)(1 + rr·xb)]. -/
theorem chord_slope_between_two_runs (dI dV rr xa xb Bs mab : ℝ) (hdI : 0 < dI) (hdV : 0 < dV) (hrr : 0 < rr) (hxa : 0 < xa)
    (hxb : 0 < xb) (hne : xb - xa ≠ 0) (eBs : Bs = rr * (dI - dV))
    (emab : mab = ((dV + rr * dI * xb) / (1 + rr * xb) - (dV + rr * dI * xa) / (1 + rr * xa)) / (xb - xa)) :
    mab = Bs / ((1 + rr * xa) * (1 + rr * xb)) := by
  subst emab eBs
  field_simp
  ring

/-- For three runs a, b, c, the two chord slopes of the effective diffusivity satisfy mab(1 + rr·xa) = mbc(1 + rr·xc). -/
theorem chord_slope_relation_for_three_runs (dI dV rr xa xb xc mab mbc : ℝ) (hdI : 0 < dI) (hdV : 0 < dV) (hrr : 0 < rr)
    (hxa : 0 < xa) (hxb : 0 < xb) (hxc : 0 < xc) (hne : xb - xa ≠ 0) (hne1 : xc - xb ≠ 0)
    (emab : mab = ((dV + rr * dI * xb) / (1 + rr * xb) - (dV + rr * dI * xa) / (1 + rr * xa)) / (xb - xa))
    (embc : mbc = ((dV + rr * dI * xc) / (1 + rr * xc) - (dV + rr * dI * xb) / (1 + rr * xb)) / (xc - xb)) :
    mab * (1 + rr * xa) = mbc * (1 + rr * xc) := by
  subst embc emab
  field_simp
  ring

/-- The first-order change of the effective diffusivity under changes of dV, dI and rr, multiplied by (1 + rr·x)², equals the quadratic Qp = (1 + rr·x)(gV + rr·x·gI) + x(dI − dV)·gr. -/
theorem scaled_first_order_variation_eq_quadratic (dI dV rr x gV gI gr Qp dDm : ℝ) (hdI : 0 < dI) (hdV : 0 < dV) (hrr : 0 < rr)
    (hx : 0 < x) (eQp : Qp = (1 + rr * x) * (gV + rr * x * gI) + x * (dI - dV) * gr)
    (edDm : dDm = deriv (fun dV ↦ (dV + rr * dI * x) / (1 + rr * x)) dV * gV + deriv (fun dI ↦ (dV + rr * dI * x) / (1 + rr * x)) dI * gI + deriv (fun rr ↦ (dV + rr * dI * x) / (1 + rr * x)) rr * gr) :
    (1 + rr * x) ^ 2 * dDm = Qp := by
  subst edDm eQp
  have hder1 : HasDerivAt (fun dV ↦ (dV + rr * dI * x) / (1 + rr * x)) _ dV :=
    ((hasDerivAt_id' _).add_const (rr * dI * x)).div_const (1 + rr * x)
  have hder2 : HasDerivAt (fun dI ↦ (dV + rr * dI * x) / (1 + rr * x)) _ dI :=
    ((((hasDerivAt_id' _).const_mul rr).mul_const x).const_add dV).div_const (1 + rr * x)
  have hder3 : HasDerivAt (fun rr ↦ (dV + rr * dI * x) / (1 + rr * x)) _ rr :=
    ((((hasDerivAt_id' _).mul_const dI).mul_const x).const_add dV).fun_div (((hasDerivAt_id' _).mul_const x).const_add 1) (by positivity)
  rw [hder1.deriv, hder2.deriv, hder3.deriv]
  field_simp
  ring

/-- At x = 0 the quadratic Qp equals gV, the change of the vacancy diffusivity. -/
theorem variation_quadratic_at_zero (dI dV rr gV gI gr : ℝ) (hdI : 0 < dI) (hdV : 0 < dV) (hrr : 0 < rr) :
    (1 + rr * 0) * (gV + rr * 0 * gI) + 0 * (dI - dV) * gr = gV := by
  ring

/-- At x = −1/rr the quadratic Qp equals −Bs·gr/rr², which contains the change gr of the concentration ratio but neither gV nor gI. -/
theorem variation_quadratic_at_neg_inverse_ratio (dI dV rr gV gI gr Bs : ℝ) (hdI : 0 < dI) (hdV : 0 < dV) (hrr : 0 < rr)
    (eBs : Bs = rr * (dI - dV)) :
    (1 + rr * ((-1) / rr)) * (gV + rr * ((-1) / rr) * gI) + (-1) / rr * (dI - dV) * gr = (-Bs) * gr / rr ^ 2 := by
  subst eBs
  field_simp
  ring

/-- The relative departure of the effective diffusivity from the vacancy diffusivity is rr·x(dI/dV − 1)/(1 + rr·x). -/
theorem relative_departure_from_vacancy_diffusivity (dI dV rr x Dm : ℝ) (hdI : 0 < dI) (hdV : 0 < dV) (hrr : 0 < rr) (hx : 0 < x)
    (eDm : Dm = (dV + rr * dI * x) / (1 + rr * x)) :
    Dm / dV - 1 = rr * x * (dI / dV - 1) / (1 + rr * x) := by
  subst eDm
  field_simp
  ring

/-- Multiplying the squared saturation ratio x by ff² and dividing the concentration ratio rr by ff², with dI and dV fixed, leaves the effective diffusivity unchanged. -/
theorem effective_diffusivity_invariant_under_saturation_rescaling (dI dV rr x ff Dm : ℝ) (hdI : 0 < dI) (hdV : 0 < dV) (hrr : 0 < rr) (hx : 0 < x)
    (hff : 0 < ff) (eDm : Dm = (dV + rr * dI * x) / (1 + rr * x)) :
    (dV + rr / ff ^ 2 * dI * (ff ^ 2 * x)) / (1 + rr / ff ^ 2 * (ff ^ 2 * x)) = Dm := by
  subst eDm
  field_simp

/-- Multiplying both diffusivities by ff², with rr and x fixed, multiplies the effective diffusivity by ff². -/
theorem effective_diffusivity_scales_with_both_diffusivities (dI dV rr x ff Dm : ℝ) (hdI : 0 < dI) (hdV : 0 < dV) (hrr : 0 < rr) (hx : 0 < x)
    (hff : 0 < ff) (eDm : Dm = (dV + rr * dI * x) / (1 + rr * x)) :
    (ff ^ 2 * dV + rr * ff ^ 2 * dI * x) / (1 + rr * x) = ff ^ 2 * Dm := by
  subst eDm
  ring

end EffectiveDiffusivityOfRapidlyRecombiningInterstitials
